# Norm and energy of the N-boson condensate on the Bose-Hubbard dimer

Put a single boson on two sites and estimate its interaction energy from the mean occupations alone. The estimate makes the boson interact with itself. For $N$ bosons that all occupy the orbital with amplitude $\cos t$ on site one and $\sin t$ on site two, the mean occupations are $N\cos^2 t$ and $N\sin^2 t$. With an on-site energy $Un(n-1)/2$, replacing the mean of $n(n-1)$ by the square of the mean of $n$ gives $\tfrac U2N^2(\cos^4t+\sin^4t)$, which does not vanish at $N=1$.

For attraction, $U<0$, the error also spoils the variational bound. With hopping $-J$, $J>0$, one boson has ground-state energy $-J$, but the estimate at $t=\pi/4$ is $-J+U/4$, which lies below it. The variational bound is guaranteed for the expectation value of the Hamiltonian in a normalised state. For this condensate that value is

$$E(t)=-JN\sin 2t+\frac U2N(N-1)(\cos^4t+\sin^4t),$$

for every natural number $N$ and all real $J$, $U$ and $t$. Here $t$ is a mixing angle; it is neither time nor the hopping amplitude, which many texts call $t$.

```lean
import Mathlib

open Matrix
open Real (cos sin)

namespace BoseHubbardDimer

noncomputable section
```

## The Hamiltonian in the occupation basis

With $N$ fixed, a basis state $|n\rangle$ is labelled by the number $n=0,\dots,N$ of bosons on site one, and site two holds $N-n$. Let $T$ move one boson from site two to site one. Removing a boson from site two gives the factor $\sqrt{N-n}$, and adding one to site one gives $\sqrt{n+1}$, so

$$T|n\rangle=\sqrt{n+1}\,\sqrt{N-n}\,|n+1\rangle .$$

```lean
/-- Hopping of one boson from site two to site one: it takes the state with `n` bosons on
site one to the state with `n + 1`, with matrix element `√(n + 1) √(N - n)`. -/
def hop (N : ℕ) : Matrix (Fin (N + 1)) (Fin (N + 1)) ℝ := fun m n =>
  if (m : ℕ) = (n : ℕ) + 1 then √((n : ℝ) + 1) * √((N : ℝ) - (n : ℝ)) else 0
```

The index type `Fin (N + 1)` consists of the numbers $0,\dots,N$. In `hop`, the row `m` is the final state and the column `n` the initial one. The column $n=N$ is zero, since site two is then empty.

The reverse hop is the transpose, and each site contributes its own pair energy:

$$H=-J(T+T^{\mathsf T})+\frac U2\,\mathrm{diag}\bigl[n(n-1)+(N-n)(N-n-1)\bigr].$$

```lean
/-- The Bose-Hubbard Hamiltonian of `N` bosons on two sites, with hopping `-J` and
on-site energy `U n (n - 1) / 2` for `n` bosons on a site. -/
def hamiltonian (N : ℕ) (J U : ℝ) : Matrix (Fin (N + 1)) (Fin (N + 1)) ℝ :=
  (-J) • (hop N + (hop N)ᵀ) + (U / 2) • Matrix.diagonal (fun n : Fin (N + 1) =>
    (n : ℝ) * ((n : ℝ) - 1) + ((N : ℝ) - (n : ℝ)) * ((N : ℝ) - (n : ℝ) - 1))
```

This matrix is taken as the definition of the model. Its identification with the Hamiltonian written in creation and annihilation operators, restricted to $N$ bosons, is the usual physical step and is made here in words. The model itself keeps one orbital per site and has no energy offset between the sites.

For a real vector $\psi$ of norm one, the energy is $\psi\cdot H\psi$.

```lean
/-- The quadratic form of the Hamiltonian, which is the energy of a normalised real state. -/
def energy (N : ℕ) (J U : ℝ) (ψ : Fin (N + 1) → ℝ) : ℝ :=
  ψ ⬝ᵥ (hamiltonian N J U *ᵥ ψ)
```

The definition does not divide by $\psi\cdot\psi$, so its value is an energy only when $\psi$ is normalised.

## All bosons in one orbital

Put $N$ bosons into the orbital $\cos t$ on site one plus $\sin t$ on site two. There are $\binom Nn$ ways to choose which of them sit on site one, and the symmetric state has the amplitudes

$$c^{(N)}_n=\sqrt{\binom Nn}\,\cos^nt\,\sin^{N-n}t .$$

```lean
/-- The condensate of `N` bosons with mixing angle `t`, given by its amplitudes on the
states with `n` bosons on site one. -/
def condensate (N : ℕ) (t : ℝ) : Fin (N + 1) → ℝ := fun n =>
  √(N.choose (n : ℕ) : ℝ) * cos t ^ (n : ℕ) * sin t ^ (N - (n : ℕ))
```

The amplitudes are real, so a relative phase between the sites is left out, apart from the sign that $t$ can supply.

Their squares form a binomial distribution, and the binomial theorem sums them:

$$\sum_{n=0}^N\binom Nn(\cos^2t)^n(\sin^2t)^{N-n}=(\cos^2t+\sin^2t)^N=1 .$$

```lean
/-- The condensate has norm one. -/
theorem condensate_norm (N : ℕ) (t : ℝ) : condensate N t ⬝ᵥ condensate N t = 1 := by
  calc condensate N t ⬝ᵥ condensate N t
      = ∑ n : Fin (N + 1), (cos t ^ 2) ^ (n : ℕ) * (sin t ^ 2) ^ (N - (n : ℕ))
          * (N.choose (n : ℕ) : ℝ) := by
        refine Finset.sum_congr rfl fun n _ => ?_
        have h := Real.mul_self_sqrt (Nat.cast_nonneg (α := ℝ) (N.choose (n : ℕ)))
        simp only [condensate]
        linear_combination (cos t ^ (n : ℕ) * sin t ^ (N - (n : ℕ))) ^ 2 * h
    _ = (cos t ^ 2 + sin t ^ 2) ^ N :=
        (Fin.sum_univ_eq_sum_range (fun n : ℕ => (cos t ^ 2) ^ n
          * (sin t ^ 2) ^ (N - n) * (N.choose n : ℝ)) (N + 1)).trans (add_pow _ _ _).symm
    _ = 1 := by rw [Real.cos_sq_add_sin_sq, one_pow]
```

The statement is $\psi\cdot\psi=1$, the squared norm. The three lines of the `calc` block are the three members of the equation above: `linear_combination` removes the square root of the binomial coefficient, and `add_pow` is the binomial theorem.

## Removing one boson

Taking a boson out of a condensate leaves a condensate in the same orbital. For site one, start from $M+1$ bosons and use $(k+1)\binom{M+1}{k+1}=(M+1)\binom Mk$:

$$\sqrt{k+1}\;c^{(M+1)}_{k+1}=\sqrt{(M+1)\tbinom Mk}\,\cos^{k+1}t\,\sin^{M-k}t=\sqrt{M+1}\,\cos t\;c^{(M)}_k .$$

```lean
/-- Removing a boson from site one turns the condensate of `M + 1` bosons into
`√(M + 1) cos t` times the condensate of `M` bosons. -/
theorem annihilate_one (M : ℕ) (t : ℝ) (k : Fin (M + 1)) :
    √((k : ℝ) + 1) * condensate (M + 1) t k.succ
      = √((M : ℝ) + 1) * cos t * condensate M t k := by
  have hk : (0 : ℝ) ≤ (k : ℝ) + 1 := by positivity
  have hM : (0 : ℝ) ≤ (M : ℝ) + 1 := by positivity
  have h0 : ((M : ℝ) + 1) * (M.choose (k : ℕ) : ℝ)
      = ((M + 1).choose ((k : ℕ) + 1) : ℝ) * ((k : ℝ) + 1) := by
    exact_mod_cast Nat.add_one_mul_choose_eq M (k : ℕ)
  have hs : √((k : ℝ) + 1) * √((M + 1).choose ((k : ℕ) + 1) : ℝ)
      = √((M : ℝ) + 1) * √(M.choose (k : ℕ) : ℝ) := by
    rw [← Real.sqrt_mul hk, ← Real.sqrt_mul hM, h0, mul_comm]
  have e : M + 1 - ((k : ℕ) + 1) = M - (k : ℕ) := by omega
  have hc : condensate (M + 1) t k.succ = √((M + 1).choose ((k : ℕ) + 1) : ℝ)
      * cos t ^ ((k : ℕ) + 1) * sin t ^ (M - (k : ℕ)) := by
    rw [← e]; rfl
  rw [hc]
  simp only [condensate]
  linear_combination cos t ^ ((k : ℕ) + 1) * sin t ^ (M - (k : ℕ)) * hs
```

No operator is defined here, despite the name `annihilate_one`; the theorem relates amplitudes. The index `k.succ` is $k+1$ in the longer range. The hypothesis `h0` inside the proof is the binomial identity, and `hs` is its square root.

For site two the identity is $(M+1-k)\binom{M+1}{k}=(M+1)\binom Mk$, and one factor $\sin t$ is split off:

$$\sqrt{M+1-k}\;c^{(M+1)}_k=\sqrt{M+1}\,\sin t\;c^{(M)}_k .$$

```lean
/-- Removing a boson from site two turns the condensate of `M + 1` bosons into
`√(M + 1) sin t` times the condensate of `M` bosons. -/
theorem annihilate_two (M : ℕ) (t : ℝ) (k : Fin (M + 1)) :
    √((M : ℝ) + 1 - (k : ℝ)) * condensate (M + 1) t k.castSucc
      = √((M : ℝ) + 1) * sin t * condensate M t k := by
  have hlt := k.isLt
  have h1 : ((M + 1 - (k : ℕ) : ℕ) : ℝ) = (M : ℝ) + 1 - (k : ℝ) := by
    rw [Nat.cast_sub (by omega), Nat.cast_add, Nat.cast_one]
  have hk : (0 : ℝ) ≤ (M : ℝ) + 1 - (k : ℝ) := by rw [← h1]; positivity
  have hM : (0 : ℝ) ≤ (M : ℝ) + 1 := by positivity
  have h2 : (M.choose (k : ℕ) : ℝ) * ((M : ℝ) + 1)
      = ((M + 1).choose (k : ℕ) : ℝ) * ((M + 1 - (k : ℕ) : ℕ) : ℝ) := by
    exact_mod_cast Nat.choose_mul_succ_eq M (k : ℕ)
  rw [h1] at h2
  have hs : √((M : ℝ) + 1 - (k : ℝ)) * √((M + 1).choose (k : ℕ) : ℝ)
      = √((M : ℝ) + 1) * √(M.choose (k : ℕ) : ℝ) := by
    rw [← Real.sqrt_mul hk, ← Real.sqrt_mul hM]
    congr 1
    linarith
  have e : M + 1 - (k : ℕ) = M - (k : ℕ) + 1 := by omega
  have hc : condensate (M + 1) t k.castSucc = √((M + 1).choose (k : ℕ) : ℝ)
      * cos t ^ (k : ℕ) * sin t ^ (M - (k : ℕ) + 1) := by
    rw [← e]; rfl
  rw [hc]
  simp only [condensate]
  linear_combination cos t ^ (k : ℕ) * sin t ^ (M - (k : ℕ) + 1) * hs
```

Here `k.castSucc` is the same number $k$, read as an index of the longer range. The proof has the same shape as the previous one, with `h2` as the binomial identity.

## Mean occupation and mean of $n(n-1)$

Squaring the relation for site one gives a recursion for probabilities:

$$(k+1)\bigl(c^{(M+1)}_{k+1}\bigr)^2=(M+1)\cos^2t\,\bigl(c^{(M)}_k\bigr)^2 .$$

```lean
/-- For `M + 1` bosons, the probability of `k + 1` bosons on site one, multiplied by `k + 1`, is
`(M + 1) cos² t` times the probability of `k` bosons on site one for `M` bosons. -/
theorem weighted_probability (M : ℕ) (t : ℝ) (k : Fin (M + 1)) :
    ((k : ℝ) + 1) * condensate (M + 1) t k.succ ^ 2
      = ((M : ℝ) + 1) * cos t ^ 2 * condensate M t k ^ 2 := by
  have h := congrArg (fun x : ℝ => x ^ 2) (annihilate_one M t k)
  simp only [mul_pow] at h
  rwa [Real.sq_sqrt (by positivity), Real.sq_sqrt (by positivity)] at h
```

For $N=M+1$ the term $n=0$ of the mean occupation vanishes. Setting $n=k+1$ in the others and using the norm of the $M$-boson condensate,

$$\sum_{n=0}^Nn\bigl(c^{(N)}_n\bigr)^2=(M+1)\cos^2t\sum_{k=0}^M\bigl(c^{(M)}_k\bigr)^2=N\cos^2t .$$

```lean
/-- The mean number of bosons on site one is `N cos² t`. -/
theorem mean_occupation (N : ℕ) (t : ℝ) :
    ∑ n : Fin (N + 1), (n : ℝ) * condensate N t n ^ 2 = N * cos t ^ 2 := by
  cases N with
  | zero => simp
  | succ M =>
    have hn : ∑ k, condensate M t k ^ 2 = 1 := by
      simpa only [dotProduct, ← sq] using condensate_norm M t
    rw [Fin.sum_univ_succ]
    simp only [Fin.val_zero, Fin.val_succ, Nat.cast_zero, zero_mul, zero_add,
      Nat.cast_add, Nat.cast_one, weighted_probability]
    rw [← Finset.mul_sum, hn, mul_one]
```

The proof treats $N=0$ separately, where both sides are zero. `Fin.sum_univ_succ` splits off the term $n=0$, and `weighted_probability` rewrites the rest.

For the mean of $n(n-1)$, which is twice the mean number of pairs, multiply the recursion by $k$. With $n=k+1$ the factor $n(n-1)$ is $(k+1)k$, and the remaining sum is the mean occupation for $M$ bosons:

$$\sum_{n=0}^Nn(n-1)\bigl(c^{(N)}_n\bigr)^2=(M+1)\cos^2t\cdot M\cos^2t=N(N-1)\cos^4t .$$

```lean
/-- The mean of `n (n - 1)` on site one is `N (N - 1) cos⁴ t`. -/
theorem mean_pairs (N : ℕ) (t : ℝ) :
    ∑ n : Fin (N + 1), (n : ℝ) * ((n : ℝ) - 1) * condensate N t n ^ 2
      = N * ((N : ℝ) - 1) * cos t ^ 4 := by
  cases N with
  | zero => simp
  | succ M =>
    have h : ∀ k : Fin (M + 1),
        ((k : ℝ) + 1) * ((k : ℝ) + 1 - 1) * condensate (M + 1) t k.succ ^ 2
          = ((M : ℝ) + 1) * cos t ^ 2 * ((k : ℝ) * condensate M t k ^ 2) := fun k => by
      linear_combination (k : ℝ) * weighted_probability M t k
    rw [Fin.sum_univ_succ]
    simp only [Fin.val_zero, Fin.val_succ, Nat.cast_zero, zero_mul, zero_add,
      Nat.cast_add, Nat.cast_one, h]
    rw [← Finset.mul_sum, mean_occupation]
    ring
```

This is where $N(N-1)$ takes the place of $N^2$: after one boson has been removed, only $N-1$ are left to pair with it. In the Lean statement `(N : ℝ) - 1` is a subtraction of real numbers, so at $N=0$ the right-hand side is $0\cdot(-1)\cdot\cos^4t=0$.

## The hopping expectation

The matrix $T$ connects only $k$ to $k+1$. Its two square roots are the two factors needed to remove a boson from each site. With $N=M+1$,

$$\begin{aligned}
c^{(N)}\cdot Tc^{(N)}&=\sum_{k=0}^M\bigl(\sqrt{k+1}\,c^{(M+1)}_{k+1}\bigr)\bigl(\sqrt{M+1-k}\,c^{(M+1)}_k\bigr)\\
&=(M+1)\cos t\sin t\sum_{k=0}^M\bigl(c^{(M)}_k\bigr)^2=N\cos t\sin t .
\end{aligned}$$

```lean
/-- The expectation value of the hopping from site two to site one is `N cos t sin t`. -/
theorem mean_hop (N : ℕ) (t : ℝ) :
    condensate N t ⬝ᵥ (hop N *ᵥ condensate N t) = N * (cos t * sin t) := by
  cases N with
  | zero => simp [dotProduct, Matrix.mulVec, hop]
  | succ M =>
    simp only [dotProduct, Matrix.mulVec]
    rw [Fin.sum_univ_succ]
    have h0 : ∑ n, hop (M + 1) 0 n * condensate (M + 1) t n = 0 :=
      Finset.sum_eq_zero fun n _ => by simp [hop]
    -- only neighbouring occupations are connected
    have h : ∀ k : Fin (M + 1), condensate (M + 1) t k.succ *
        ∑ n, hop (M + 1) k.succ n * condensate (M + 1) t n
        = ((M : ℝ) + 1) * (cos t * sin t) * (condensate M t k * condensate M t k) := by
      intro k
      have hv : hop (M + 1) k.succ k.castSucc
          = √((k : ℝ) + 1) * √((M : ℝ) + 1 - (k : ℝ)) := by simp [hop]
      rw [Finset.sum_eq_single k.castSucc, hv]
      · have hM := Real.mul_self_sqrt (show (0 : ℝ) ≤ (M : ℝ) + 1 by positivity)
        calc _ = (√((k : ℝ) + 1) * condensate (M + 1) t k.succ)
              * (√((M : ℝ) + 1 - (k : ℝ)) * condensate (M + 1) t k.castSucc) := by ring
          _ = _ := by
            rw [annihilate_one, annihilate_two]
            linear_combination cos t * sin t * condensate M t k ^ 2 * hM
      · intro n _ hn
        have hne : ¬ ((k.succ : Fin (M + 2)) : ℕ) = (n : ℕ) + 1 := by
          intro h
          have h' : (k : ℕ) + 1 = (n : ℕ) + 1 := h
          have e : (n : ℕ) = (k : ℕ) := by omega
          exact hn (Fin.ext e)
        simp only [hop, if_neg hne, zero_mul]
      · intro hk
        exact absurd (Finset.mem_univ _) hk
    have hn : ∑ k, condensate M t k * condensate M t k = 1 := condensate_norm M t
    rw [h0, mul_zero, zero_add, Finset.sum_congr rfl fun k _ => h k, ← Finset.mul_sum, hn]
    push_cast
    ring
```

The row $m=0$ of $T$ is zero, which is `h0`. In every other row `Finset.sum_eq_single` keeps the one nonzero entry. The inner `calc` then groups the factors as in the first line of the equation, and `annihilate_one` and `annihilate_two` replace the two brackets.

## Adding the contributions

The transpose has the same expectation value as $T$ in a real state, so the hopping energy is $-2JN\cos t\sin t=-JN\sin 2t$.

The pairs on site two follow from quantities already known for site one, because

$$(N-n)(N-n-1)=n(n-1)-2(N-1)n+N(N-1).$$

Adding $n(n-1)$ and taking the mean gives

$$N(N-1)\bigl(2\cos^4t-2\cos^2t+1\bigr)=N(N-1)(\cos^4t+\sin^4t),$$

where the last step uses $\sin^4t=(1-\cos^2t)^2$. Multiplying by $U/2$ and adding the hopping energy gives $E(t)$.

```lean
/-- The energy of the condensate is
`-J N sin 2t + (U/2) N (N - 1) (cos⁴ t + sin⁴ t)`. -/
theorem condensate_energy (N : ℕ) (J U t : ℝ) :
    energy N J U (condensate N t) = -J * N * sin (2 * t)
      + U / 2 * N * ((N : ℝ) - 1) * (cos t ^ 4 + sin t ^ 4) := by
  have hT : condensate N t ⬝ᵥ ((hop N)ᵀ *ᵥ condensate N t) = N * (cos t * sin t) := by
    rw [Matrix.mulVec_transpose, dotProduct_comm, ← Matrix.dotProduct_mulVec, mean_hop]
  have hn : ∑ n, condensate N t n ^ 2 = 1 := by
    simpa only [dotProduct, ← sq] using condensate_norm N t
  -- pairs on site two follow from the moments on site one
  have hD : condensate N t ⬝ᵥ (Matrix.diagonal (fun n : Fin (N + 1) =>
      (n : ℝ) * ((n : ℝ) - 1) + ((N : ℝ) - (n : ℝ)) * ((N : ℝ) - (n : ℝ) - 1))
        *ᵥ condensate N t) = N * ((N : ℝ) - 1) * (cos t ^ 4 + sin t ^ 4) := by
    simp only [dotProduct, Matrix.mulVec_diagonal]
    calc _ = ∑ n : Fin (N + 1), (2 * ((n : ℝ) * ((n : ℝ) - 1) * condensate N t n ^ 2)
            - 2 * ((N : ℝ) - 1) * ((n : ℝ) * condensate N t n ^ 2)
            + N * ((N : ℝ) - 1) * condensate N t n ^ 2) :=
          Finset.sum_congr rfl fun n _ => by ring
      _ = _ := by
          rw [Finset.sum_add_distrib, Finset.sum_sub_distrib, ← Finset.mul_sum,
            ← Finset.mul_sum, ← Finset.mul_sum, mean_pairs, mean_occupation, hn]
          have hs : sin t ^ 4 = (1 - cos t ^ 2) ^ 2 := by
            rw [← Real.sin_sq]; ring
          rw [hs]
          ring
  rw [energy, hamiltonian, Matrix.add_mulVec, Matrix.smul_mulVec, Matrix.smul_mulVec,
    Matrix.add_mulVec, dotProduct_add, dotProduct_smul, dotProduct_smul, dotProduct_add,
    mean_hop, hT, hD, Real.sin_two_mul]
  simp only [smul_eq_mul]
  ring

end

end BoseHubbardDimer
```

In the proof, `hT` is the transposed hop, `hD` is the mean of $n(n-1)$ added over both sites, and the closing rewrites distribute the quadratic form over the terms of $H$. The theorem places no condition on $N$ or on the signs of $J$ and $U$. At $N=0$ the energy is zero, and at $N=1$ it is $-J\sin 2t$, with no self-interaction.

Together with `condensate_norm`, the formula supplies a Rayleigh-Ritz trial energy for this two-site model at fixed $N$, within a one-parameter family of real states. That such an energy lies at or above the ground-state energy is the general variational principle, which is used here as known and is not proved in the code. In a simulation of the same dimer, the minimum of $E(t)$ over $t$ can be set beside the lowest eigenvalue of the $(N+1)\times(N+1)$ matrix to see how much energy the condensate form misses.

```lean
#print axioms BoseHubbardDimer.condensate_energy
-- 'BoseHubbardDimer.condensate_energy' depends on axioms: [propext, Classical.choice, Quot.sound]
```
